import Mathlib

/-!
# Oxygen fraction and surface coverage in oxychloride etching

A metal is etched as MOₘClₙ in an O₂/Cl₂ plasma; x is the feed's O₂ fraction. O and Cl atoms compete for independent surface sites, with coverages θ_O and θ_Cl. The etch rate per site is r = ν·θ_O^m·θ_Cl^n, with ν constant. Each species' adsorption strength is its adsorption constant (rate per vacant site in the pure gas) divided by its desorption constant: B for chlorine, k·B for oxygen.

On a filled surface in adsorption equilibrium (consumption by etching neglected), oxygen's coverage follows the isotherm th = kx/(1−x+kx), and chlorine's is 1−th. The rate peaks at th = m/(m+n), with value r*.

For m = n = 2, with common adsorption constant aa and common desorption constant dO, the steady-state balances give the coverages' sum S = (aa−4r)/(aa+dO) and difference D = θ_O−θ_Cl = (2x−1)·aa·(dO+4r)/(dO·(aa+dO)). The last theorem evaluates these expressions only at r = 0.
-/

open Real

namespace OxygenFractionAndSurfaceCoverageIn

/-- The three terms m/x − n/(1−x) − (m+n)(k−1)/(1−x+kx), which make up d(ln r)/dx on a filled surface in adsorption equilibrium, combine into one fraction with numerator m(1−x) − nkx and denominator x(1−x)(1−x+kx). -/
theorem log_rate_slope_over_common_denominator (x k m n : ℝ) (hx : 0 < x) (hk : 0 < k) (hm : 0 < m) (hn : 0 < n) (hne : 1 - x ≠ 0)
    (hne1 : 1 - x + k * x ≠ 0) (hne2 : x * (1 - x) * (1 - x + k * x) ≠ 0) :
    m / x - n / (1 - x) - (m + n) * (k - 1) / (1 - x + k * x) = (m * (1 - x) - n * k * x) / (x * (1 - x) * (1 - x + k * x)) := by
  grind

/-- Inserting the feed fraction x = th/(th + k(1−th)) into the filled-surface isotherm gives back the oxygen coverage th. -/
theorem isotherm_returns_coverage_at_inverse_feed (th k : ℝ) (hth : 0 < th) (hk : 0 < k)
    (hne : 1 - th / (th + k * (1 - th)) + k * (th / (th + k * (1 - th))) ≠ 0)
    (hne1 : th + k * (1 - th) ≠ 0) :
    k * (th / (th + k * (1 - th))) / (1 - th / (th + k * (1 - th)) + k * (th / (th + k * (1 - th)))) = th := by
  grind

/-- At the oxygen coverage th = m/(m+n), the corresponding feed fraction th/(th + k(1−th)) equals m/(m + nk). -/
theorem feed_fraction_at_stoichiometric_coverage (k m n : ℝ) (hk : 0 < k) (hm : 0 < m) (hn : 0 < n)
    (hne : m / (m + n) + k * (1 - m / (m + n)) ≠ 0) :
    m / (m + n) / (m / (m + n) + k * (1 - m / (m + n))) = m / (m + n * k) := by
  grind

/-- The expression 16·th²·(1−th)², which is the relative rate r/r* on a filled surface for m = n = 2, equals (1 − (2·th−1)²)². -/
theorem relative_rate_in_terms_of_coverage_imbalance (th : ℝ) (hth : 0 < th) :
    16 * th ^ 2 * (1 - th) ^ 2 = (1 - (2 * th - 1) ^ 2) ^ 2 := by
  ring

/-- The factor (1 + kB)/(1 + B), which takes the place of k in adsorption equilibrium on a surface with vacancies, minus k equals (1−k)/(1+B). -/
theorem vacancy_shift_of_oxygen_preference_factor (k B : ℝ) (hk : 0 < k) (hB : 0 < B) :
    (1 + k * B) / (1 + B) - k = (1 - k) / (1 + B) := by
  field_simp
  ring

/-- With r set to 0 in the expressions for S and D, so that the consumption terms drop out, S² − D² equals 4x(1−x)·(aa/(aa+dO))². -/
theorem coverage_sum_sq_sub_difference_sq_at_zero_rate (x dO aa : ℝ) (hx : 0 < x) (hdO : 0 < dO) (haa : 0 < aa) :
    ((aa - 4 * 0) / (aa + dO)) ^ 2 - ((2 * x - 1) * aa * (dO + 4 * 0) / (dO * (aa + dO))) ^ 2 = 4 * x * (1 - x) * (aa / (aa + dO)) ^ 2 := by
  field_simp
  ring

end OxygenFractionAndSurfaceCoverageIn
